import Mathlib

/-!
# Field at the nucleus of a free ion in a uniform electric field

A nonrelativistic ion has a point nucleus (charge Zs·e, mass Ms) and Ns electrons (charge −e, mass ms) in a static uniform field F along z; Fs = eF. An extra non-electric force fs along z may act on the nucleus alone. For two electrons, zn, w1, w2 are the laboratory z coordinates of nucleus and electrons, Dz the sum of the electrons' z coordinates relative to the nucleus, Mts the total mass, Rz the centre-of-mass z coordinate and acc its acceleration.

In the accelerated frame the electrons' coupling to the field is multiplied by lams; for a free ion (fs = 0), lams = 1 + (Zs − Ns)·ms/(Ms + Ns·ms). Taken as given, to first order in F for a bound, isolated, nondegenerate state: the field at the nucleus is F·(1 − lams·Ns/Zs). Finally, xs = Ns·ms/Ms.
-/

open Real

namespace FieldAtTheNucleusOfA

/-- For two electrons, the laboratory z coordinate of the nucleus equals the centre-of-mass coordinate Rz minus ms·Dz/Mts. -/
theorem nuclear_coordinate_from_centre_of_mass (zn w1 w2 Ms ms Dz Mts Rz : ℝ) (hMs : 0 < Ms) (hms : 0 < ms)
    (eDz : Dz = w1 + w2 - 2 * zn) (eMts : Mts = Ms + 2 * ms)
    (eRz : Rz = (Ms * zn + ms * (w1 + w2)) / Mts) :
    zn = Rz - ms * Dz / Mts := by
  subst eRz eMts eDz
  field_simp
  ring

/-- For two electrons and positive Fs and fs, with acc = ((Zs − 2)·Fs + fs)/Mts, the potential energy due to the applied field and the extra force is the sum of a centre-of-mass term −Mts·acc·Rz and an internal term (Fs + ms·acc)·Dz. -/
theorem external_potential_splits_into_centre_of_mass_and_internal_terms (zn w1 w2 Zs Ms ms Fs fs Dz Mts Rz acc : ℝ) (hZs : 0 < Zs) (hMs : 0 < Ms) (hms : 0 < ms)
    (hFs : 0 < Fs) (hfs : 0 < fs) (eDz : Dz = w1 + w2 - 2 * zn) (eMts : Mts = Ms + 2 * ms)
    (eRz : Rz = (Ms * zn + ms * (w1 + w2)) / Mts) (eacc : acc = ((Zs - 2) * Fs + fs) / Mts) :
    Fs * (w1 + w2 - Zs * zn) - fs * zn = (-Mts) * acc * Rz + (Fs + ms * acc) * Dz := by
  subst eacc eRz eMts eDz
  field_simp
  ring

/-- The coupling factor lams of a free ion equals (Ms + Zs·ms)/(Ms + Ns·ms). -/
theorem free_ion_coupling_factor_as_mass_ratio (Zs Ns Ms ms lams : ℝ) (hZs : 0 < Zs) (hNs : 0 < Ns) (hMs : 0 < Ms) (hms : 0 < ms)
    (elams : lams = 1 + (Zs - Ns) * ms / (Ms + Ns * ms)) :
    lams = (Ms + Zs * ms) / (Ms + Ns * ms) := by
  subst elams
  field_simp
  ring

/-- For a free ion, the ratio 1 − lams·Ns/Zs of the field at the nucleus to the applied field equals the fixed-nucleus value 1 − Ns/Zs times the nuclear fraction of the total mass, Ms/(Ms + Ns·ms). -/
theorem free_ion_field_ratio_is_fixed_nucleus_value_times_mass_fraction (Zs Ns Ms ms lams : ℝ) (hZs : 0 < Zs) (hNs : 0 < Ns) (hMs : 0 < Ms) (hms : 0 < ms)
    (elams : lams = 1 + (Zs - Ns) * ms / (Ms + Ns * ms)) :
    1 - lams * Ns / Zs = (1 - Ns / Zs) * Ms / (Ms + Ns * ms) := by
  subst elams
  field_simp
  ring

/-- For a free ion, the derivative of the field ratio 1 − lams·Ns/Zs with respect to the electron mass ms, at ms = 0, is −(1 − Ns/Zs)·Ns/Ms. -/
theorem free_ion_field_ratio_derivative_at_zero_electron_mass (Zs Ns Ms : ℝ) (hZs : 0 < Zs) (hNs : 0 < Ns) (hMs : 0 < Ms) (hne : Ms + Ns * 0 ≠ 0) :
    deriv (fun ms ↦ 1 - (1 + (Zs - Ns) * ms / (Ms + Ns * ms)) * Ns / Zs) 0 = (-(1 - Ns / Zs)) * Ns / Ms := by
  have hder : HasDerivAt (fun ms ↦ 1 - (1 + (Zs - Ns) * ms / (Ms + Ns * ms)) * Ns / Zs) _ 0 :=
    ((((((hasDerivAt_id' _).const_mul (Zs - Ns)).fun_div (((hasDerivAt_id' _).const_mul Ns).const_add Ms) (by positivity)).const_add 1).mul_const Ns).div_const Zs).const_sub 1
  rw [hder.deriv]
  field_simp
  ring

/-- For positive xs, the nuclear mass fraction 1/(1 + xs) equals its first-order form 1 − xs plus the remainder xs²/(1 + xs). -/
theorem nuclear_mass_fraction_first_order_with_exact_remainder (xs : ℝ) (hxs : 0 < xs) :
    1 / (1 + xs) = 1 - xs + xs ^ 2 / (1 + xs) := by
  field_simp
  ring

end FieldAtTheNucleusOfA
